import Mathlib

/-!
# Silicon oxidation: growth rate and reactivity per bond on (100) and (111) faces

Silicon oxidizes at a flat interface. Oxygen diffuses quasi-steadily, with diffusivity Dd, through oxide of thickness x and reacts only at the interface, with flux kk·Cᵢ (kk: rate constant; Cᵢ: interface concentration). Cs is the concentration at the outer face, N1 the number of O₂ molecules taken up per unit oxide volume.

Silicon is a diamond lattice of cubic edge a, with 8/a³ atoms per volume, each consuming one O₂. The interface crosses gaps between atomic layers successively: on (100), gaps of width a/4 in mean time tau0; on (111), alternating wide and narrow gaps, together a/√3 deep, in mean times tauw and taun. Cᵢ is equal on both faces. Available bonds are those crossing the gap with fewest bonds: per area, n = 4/a² on (100), 4/(√3·a²) on (111). The reactivity per bond r is defined by kk = n·r.
-/

open Real

namespace SiliconOxidationGrowthRateAndReactivity

/-- With the interface concentration Cᵢ = Cs/(1 + kk·x/Dd), the diffusion flux Dd·(Cs − Cᵢ)/x through the oxide equals the reaction flux kk·Cᵢ. -/
theorem diffusion_flux_eq_reaction_flux (x kk Dd Cs : ℝ) (hx : 0 < x) (hkk : 0 < kk) (hDd : 0 < Dd) (hCs : 0 < Cs) :
    Dd * (Cs - Cs / (1 + kk * x / Dd)) / x = kk * Cs / (1 + kk * x / Dd) := by
  field_simp
  ring

/-- The oxide growth rate kk·Cᵢ/N1, with Cᵢ = Cs/(1 + kk·x/Dd), equals B/(2x + A), where A = 2·Dd/kk and B = 2·Dd·Cs/N1. -/
theorem growth_rate_eq_linear_parabolic_form (x kk Dd Cs N1 : ℝ) (hx : 0 < x) (hkk : 0 < kk) (hDd : 0 < Dd) (hCs : 0 < Cs)
    (hN1 : 0 < N1) :
    kk * Cs / (N1 * (1 + kk * x / Dd)) = 2 * Dd * Cs / N1 / (2 * x + 2 * Dd / kk) := by
  field_simp
  ring

/-- On (100), the oxygen flux, 8/a³ times the mean interface speed a/(4·tau0), divided by the density 4/a² of available bonds is 1/(2·tau0). This is r·Cᵢ, the number of molecules consumed per available bond and unit time. -/
theorem uptake_rate_per_available_bond_100 (a tau0 : ℝ) (ha : 0 < a) (htau0 : 0 < tau0) :
    8 / a ^ 3 * (a / (4 * tau0)) / (4 / a ^ 2) = 1 / (2 * tau0) := by
  field_simp
  ring

/-- On (111), the oxygen flux, 8/a³ times the mean interface speed a/(√3·(tauw + taun)), divided by the density 4/(√3·a²) of available bonds is 2/(tauw + taun). This is r·Cᵢ on that face. -/
theorem uptake_rate_per_available_bond_111 (a tauw taun : ℝ) (ha : 0 < a) (htauw : 0 < tauw) (htaun : 0 < taun) :
    8 / a ^ 3 * (a / (√3 * (tauw + taun))) / (4 / (√3 * a ^ 2)) = 2 / (tauw + taun) := by
  field_simp
  ring

/-- The (111) to (100) ratio of reactivities per bond, written as √3 times the (111) to (100) ratio of mean interface speeds, equals 4·tau0/(tauw + taun). -/
theorem reactivity_ratio_from_crossing_times (a tau0 tauw taun : ℝ) (ha : 0 < a) (htau0 : 0 < tau0) (htauw : 0 < tauw)
    (htaun : 0 < taun) :
    √3 * (a / (√3 * (tauw + taun))) / (a / (4 * tau0)) = 4 * tau0 / (tauw + taun) := by
  field_simp

end SiliconOxidationGrowthRateAndReactivity
